import Mathlib

/-!
# KF or K₂F₂ as the formula unit in molten NaCl

A melt of NaCl and KF is fully dissociated, with the cations distributed at random over the cation positions and the anions over the anion positions. The activity of a salt is the product of its ions' fractions, each taken among the ions of the same sign and raised to the number of such ions in the formula unit.

x is the mole fraction of KF when the melt is described as NaCl and KF. The activities are then (1 − x)² for NaCl and x² for KF. With K₂F₂ as the formula unit of the solute, its mole fraction in the same melt is y = x / (2 − x), written out in the theorems. In terms of y, the fractions of K⁺ and F⁻ are each 2y / (1 + y), and those of Na⁺ and Cl⁻ are each (1 − y) / (1 + y).
-/

open Real

namespace KfOrKFAsThe

/-- The activity of K₂F₂, written with the mole fraction of K₂F₂, equals x⁴, which is the square of the KF activity x². -/
theorem k2f2_activity_eq_kf_mole_fraction_pow_four (x : ℝ) (hx : 0 < x) (hne : 1 + x / (2 - x) ≠ 0) (hne1 : 2 - x ≠ 0) :
    (2 * (x / (2 - x)) / (1 + x / (2 - x))) ^ 4 = x ^ 4 := by
  field_simp
  ring

/-- The activity of NaCl, written with the mole fraction of K₂F₂, equals the value (1 − x)² found with KF as the formula unit. -/
theorem nacl_activity_same_with_k2f2_as_with_kf (x : ℝ) (hx : 0 < x) (hne : 1 + x / (2 - x) ≠ 0) (hne1 : 2 - x ≠ 0) :
    ((1 - x / (2 - x)) / (1 + x / (2 - x))) ^ 2 = (1 - x) ^ 2 := by
  field_simp
  ring

end KfOrKFAsThe
